import Mathlib

/-!
# Three-body phase space and the Dalitz plot for two photons and a massive body

A particle of mass Mm decays at rest into three (ħ=c=1), conserving energy and momentum. Their energies are en1, en2 and en3 (or e3); p, q are the magnitudes of momenta 1 and 2, th their opening angle, z = cos(th), p3sq the third momentum squared, m3 the third mass. The phase-space measure is dΦ = (2π)⁴δ(Mm−ΣEᵢ)δ³(Σpᵢ) Πd³pᵢ/[(2π)³2Eᵢ]; orientations contribute 8π².

When particles 1 and 2 are photons, W = (Mm²−m3²)/(2Mm) is the largest photon energy, r = 2W/Mm = 1−m3²/Mm², and u = (1−cos(th))/2. The photon energies are x, ymap in units of W, and w1, w2 in units of Mm. Taken as given: Φ = W²D/(32π³), where the allowed area D in the (x, ymap) plane approaches 1/2 for a light third body and r/6 for a heavy one. In the heavy-body formula, p denotes W.
-/

open Real

namespace ThreeBodyPhaseSpaceAndThe

/-- With e3 = √(m3² + p² + q² + 2pqz), the phase-space weight (2π)⁴·8π²·p·en1·q·en2/[(2π)⁹·8·en1·en2·e3], divided by the Jacobian de3/dz, equals the constant 1/(32π³). This is stated for z > 0 and m3 > 0. -/
theorem phase_space_weight_is_constant (en1 en2 p q m3 z e3 : ℝ) (hen1 : 0 < en1) (hen2 : 0 < en2) (hp : 0 < p) (hq : 0 < q)
    (hm3 : 0 < m3) (hz : 0 < z)
    (hne : (2 * π) ^ 9 * 8 * en1 * en2 * e3 * deriv (fun z ↦ √(m3 ^ 2 + p ^ 2 + q ^ 2 + 2 * p * q * z)) z ≠ 0)
    (ee3 : e3 = √(m3 ^ 2 + p ^ 2 + q ^ 2 + 2 * p * q * z)) :
    (2 * π) ^ 4 * 8 * π ^ 2 * p * en1 * q * en2 / ((2 * π) ^ 9 * 8 * en1 * en2 * e3 * deriv (fun z ↦ √(m3 ^ 2 + p ^ 2 + q ^ 2 + 2 * p * q * z)) z) = 1 / (32 * π ^ 3) := by
  subst ee3
  have hder : HasDerivAt (fun z ↦ √(m3 ^ 2 + p ^ 2 + q ^ 2 + 2 * p * q * z)) _ z :=
    (((hasDerivAt_id' _).const_mul (2 * p * q)).const_add (m3 ^ 2 + p ^ 2 + q ^ 2)).sqrt (by positivity)
  rw [hder.deriv]
  field_simp
  ring

/-- The squared invariant masses of the three pairs add up to the squared total energy plus the three squared particle masses, each written as energy squared minus momentum squared. -/
theorem sum_of_squared_pair_masses (en1 en2 en3 p q th p3sq : ℝ) (hen1 : 0 < en1) (hen2 : 0 < en2) (hen3 : 0 < en3)
    (hp : 0 < p) (hq : 0 < q) (hth : 0 < th)
    (ep3sq : p3sq = p ^ 2 + q ^ 2 + 2 * p * q * cos th) :
    (en1 + en2) ^ 2 - p3sq + ((en2 + en3) ^ 2 - p ^ 2) + ((en1 + en3) ^ 2 - q ^ 2) = (en1 + en2 + en3) ^ 2 + (en1 ^ 2 - p ^ 2) + (en2 ^ 2 - q ^ 2) + (en3 ^ 2 - p3sq) := by
  subst ep3sq
  ring

/-- If the photon energies obey ymap = (1 − x)/(1 − rxu), the third body is on its mass shell: in units of Mm², its squared energy minus its squared momentum equals 1 − r. -/
theorem photon_energy_relation_satisfies_mass_shell (x r u w1 ymap w2 : ℝ) (hx : 0 < x) (hr : 0 < r) (hu : 0 < u) (hne : 1 - r * x * u ≠ 0)
    (ew1 : w1 = r * x / 2) (eymap : ymap = (1 - x) / (1 - r * x * u))
    (ew2 : w2 = r * ymap / 2) :
    (1 - w1 - w2) ^ 2 - (w1 ^ 2 + w2 ^ 2 + 2 * w1 * w2 * (1 - 2 * u)) = 1 - r := by
  subst ew2 eymap ew1
  field_simp
  ring

/-- At fixed x, the second photon's energy (1 − x)/(1 − rxu), in units of W, for antiparallel photons (u = 1) minus that for parallel photons (u = 0) equals rx(1 − x)/(1 − rx). -/
theorem gap_between_antiparallel_and_parallel_photon_boundaries (x r : ℝ) (hx : 0 < x) (hr : 0 < r) (hne : 1 - r * x * 1 ≠ 0) (hne1 : 1 - r * x * 0 ≠ 0)
    (hne2 : 1 - r * x ≠ 0) :
    (1 - x) / (1 - r * x * 1) - (1 - x) / (1 - r * x * 0) = r * x * (1 - x) / (1 - r * x) := by
  grind

/-- Inserting the light-body values W = Mm/2 and D = 1/2 into W²D/(32π³) gives Mm²/(256π³). -/
theorem phase_space_formula_for_light_third_body (Mm : ℝ) (hMm : 0 < Mm) :
    (Mm / 2) ^ 2 * (1 / 2) / (32 * π ^ 3) = Mm ^ 2 / (256 * π ^ 3) := by
  ring

/-- Inserting the leading heavy-body area D = r/6, with r = 2W/Mm, into W²D/(32π³) gives W³/(96π³Mm). Here the largest photon energy W is written p. -/
theorem phase_space_formula_for_heavy_third_body (p Mm : ℝ) (hp : 0 < p) (hMm : 0 < Mm) :
    p ^ 2 * (2 * p / Mm) / 6 / (32 * π ^ 3) = p ^ 3 / (96 * π ^ 3 * Mm) := by
  ring

/-- The mass difference Mm − m3 exceeds the largest photon energy (Mm² − m3²)/(2Mm) by the recoil energy (Mm − m3)²/(2Mm). -/
theorem mass_difference_minus_max_photon_energy_eq_recoil (Mm m3 : ℝ) (hMm : 0 < Mm) (hm3 : 0 < m3) :
    Mm - m3 - (Mm ^ 2 - m3 ^ 2) / (2 * Mm) = (Mm - m3) ^ 2 / (2 * Mm) := by
  field_simp
  ring

end ThreeBodyPhaseSpaceAndThe
